import Mathlib

/-!
# Feedforward gain for a noisy wafer-shape prediction

A wafer's pattern is displaced radially by cρ³, where ρ is the distance from the centre divided by the wafer radius and c is the outward edge displacement. A wafer-shape measurement gives the estimate m = c + n. Over wafers, c and the noise n have zero mean and are uncorrelated, with variances W > 0 and V > 0 respectively. The scanner shifts its image by gmρ³, where the gain g is taken positive here. The residual edge displacement c − gm has variance J(g) = (1 − g)²W + g²V. Write g* = W/(W + V).

In the discrete examples, the positive lengths a and b are the magnitudes of c and n, so a² and b² play the roles of W and V. The variable y is a possible value of the true coefficient c.
-/

open Real

namespace FeedforwardGainForANoisyWafer

/-- Averaged over the four equally weighted cases c = ±a, n = ±b, the squared residual (c − g(c + n))² equals (1 − g)²a² + g²b². -/
theorem mean_square_residual_four_cases (g a b : ℝ) (hg : 0 < g) (ha : 0 < a) (hb : 0 < b) :
    ((a - g * (a + b)) ^ 2 + (a - g * (a - b)) ^ 2 + ((-a) - g * ((-a) + b)) ^ 2 + ((-a) - g * ((-a) - b)) ^ 2) / 4 = (1 - g) ^ 2 * a ^ 2 + g ^ 2 * b ^ 2 := by
  ring

/-- The residual variance J(g) equals WV/(W + V) plus the penalty (W + V)(g − g*)² for a gain that differs from g*. -/
theorem residual_variance_completed_square (W V g : ℝ) (hW : 0 < W) (hV : 0 < V) (hg : 0 < g) :
    (1 - g) ^ 2 * W + g ^ 2 * V = W * V / (W + V) + (W + V) * (g - W / (W + V)) ^ 2 := by
  field_simp
  ring

/-- The residual variance J(g) minus the variance W without feedforward equals (W + V)g(g − 2g*). -/
theorem variance_change_from_feedforward_factored (W V g : ℝ) (hW : 0 < W) (hV : 0 < V) (hg : 0 < g) :
    (1 - g) ^ 2 * W + g ^ 2 * V - W = (W + V) * g * (g - 2 * W / (W + V)) := by
  field_simp
  ring

/-- For c = a and the two estimates m = a + b and m = a − b, the sum of cm divided by the sum of m² equals a²/(a² + b²). -/
theorem slope_ratio_for_two_noise_values (a b : ℝ) (ha : 0 < a) (hb : 0 < b) (hne : (a + b) ^ 2 + (a - b) ^ 2 ≠ 0) :
    (a * (a + b) + a * (a - b)) / ((a + b) ^ 2 + (a - b) ^ 2) = a ^ 2 / (a ^ 2 + b ^ 2) := by
  field_simp
  ring

/-- The quadratic form y²/W + (m − y)²/V, which appears in the exponent of the density for independent Gaussian distortion and noise, equals ((W + V)/(WV))(y − g*m)² plus the term m²/(W + V), which does not contain y. -/
theorem gaussian_exponent_completed_square (W V y m : ℝ) (hW : 0 < W) (hV : 0 < V) :
    y ^ 2 / W + (m - y) ^ 2 / V = (W + V) / (W * V) * (y - W * m / (W + V)) ^ 2 + m ^ 2 / (W + V) := by
  field_simp
  ring

end FeedforwardGainForANoisyWafer
